import Mathlib

/-!
# Microchannel cold plate: thermal resistance and channel width at fixed pumping power

A cold plate has deep parallel channels of width ws, separated by fins of height Hs; ph is the open fraction (channel width over pitch). The coolant has thermal conductivity kk. Flow is laminar, flow and temperature field are fully developed, and each fin is isothermal over its height. A uniform heat flux qs per base area passes into the liquid; qws is the flux from each wall, and y is the distance from the channel midplane. Nus is the Nusselt number based on the hydraulic diameter 2·ws.

At fixed pumping power, fin height and open fraction, the thermal resistance per unit base area is R = a·ws² + b/ws, with a convective term and a coolant-warming term. With s the width divided by the optimal width, R divided by its optimal value is (s² + 2/s)/3. All symbols except y are positive.
-/

open Real

namespace MicrochannelColdPlateThermalResistanceAnd

/-- For the liquid temperature relative to the wall, −qws·ws/(16·kk)·(5 − 6η² + η⁴) with η = 2y/ws, the conductivity kk times the derivative with respect to y at the wall y = ws/2 equals the wall heat flux qws. -/
theorem temperature_profile_gives_wall_heat_flux (ws qws kk : ℝ) (hws : 0 < ws) (hqws : 0 < qws) (hkk : 0 < kk) :
    kk * deriv (fun y ↦ (-qws) * ws / (16 * kk) * (5 - 6 * (2 * y / ws) ^ 2 + (2 * y / ws) ^ 4)) (ws / 2) = qws := by
  have hder : HasDerivAt (fun y ↦ (-qws) * ws / (16 * kk) * (5 - 6 * (2 * y / ws) ^ 2 + (2 * y / ws) ^ 4)) _ (ws / 2) :=
    (((((((hasDerivAt_id' _).const_mul 2).div_const ws).fun_pow 2).const_mul 6).const_sub 5).fun_add ((((hasDerivAt_id' _).const_mul 2).div_const ws).fun_pow 4)).const_mul ((-qws) * ws / (16 * kk))
  rw [hder.deriv]
  field_simp
  ring

/-- The convective resistance, the wall flux qs·ws/(2·Hs·ph) divided by the product of the heat transfer coefficient Nus·kk/(2·ws) and the base flux qs, equals ws²/(Nus·kk·Hs·ph). -/
theorem convective_resistance_eq_width_sq_div (ws Hs qs kk Nus ph : ℝ) (hws : 0 < ws) (hHs : 0 < Hs) (hqs : 0 < qs) (hkk : 0 < kk)
    (hNus : 0 < Nus) (hph : 0 < ph) :
    qs * ws / (2 * Hs * ph) / (Nus * kk / (2 * ws) * qs) = ws ^ 2 / (Nus * kk * Hs * ph) := by
  field_simp

/-- For a channel s times the optimal width, with s > 0, the resistance ratio (s² + 2/s)/3 equals 1 plus the relative excess (s − 1)²(s + 2)/(3s). -/
theorem resistance_ratio_eq_one_add_excess (s : ℝ) (hs : 0 < s) :
    (s ^ 2 + 2 / s) / 3 = 1 + (s - 1) ^ 2 * (s + 2) / (3 * s) := by
  field_simp
  ring

end MicrochannelColdPlateThermalResistanceAnd
